import Mathlib

/-!
# Leveller depletion in trenches and round vias: decay lengths and bottom uptake

A leveller diffuses in the stationary state into a plating feature with parallel walls, which consume it with a flux of ks times its local concentration. Ds is the diffusion coefficient, ks the consumption constant of the wall (a velocity), ws the width of a trench and rs the radius of a round via. If the concentration depends on depth alone, its decay length is Lt = √(Ds·ws/(2·ks)) in the trench and Lv = √(Ds·rs/(2·ks)) in the via.

In the two-dimensional description of the trench, the concentration varies as cos(q·x) across the width, with x the distance from the mid-plane, and its decay length is 1/q. Here y = q·ws/2, so 1/q = ws/(2·y), and the wall condition gives the consumption constant as 2·Ds·y·tan y/ws.
-/

open Real

namespace LevellerDepletionInTrenchesAndRound

/-- For a trench bottom with the same consumption constant as the walls, the dimensionless uptake ratio ks·Lt/Ds equals the trench width divided by twice the decay length Lt. -/
theorem trench_bottom_uptake_ratio_eq_width_div_two_decay_length (Ds ws ks Lt : ℝ) (hDs : 0 < Ds) (hws : 0 < ws) (hks : 0 < ks)
    (eLt : Lt = √(Ds * ws / (2 * ks))) :
    ks * Lt / Ds = ws / (2 * Lt) := by
  subst eLt
  grind

/-- For the bottom of a round via with the same consumption constant as the walls, the dimensionless uptake ratio ks·Lv/Ds equals the via radius divided by twice the decay length Lv. -/
theorem via_bottom_uptake_ratio_eq_radius_div_two_decay_length (Ds ks rs Lv : ℝ) (hDs : 0 < Ds) (hks : 0 < ks) (hrs : 0 < rs)
    (eLv : Lv = √(Ds * rs / (2 * ks))) :
    ks * Lv / Ds = rs / (2 * Lv) := by
  subst eLv
  grind

/-- With the consumption constant given by the wall condition, the squared decay length of the two-dimensional mode in a trench, divided by the squared decay length of the depth-only description, equals tan y / y. -/
theorem trench_sq_decay_length_ratio_eq_tan_div_self (Ds ws y : ℝ) (hDs : 0 < Ds) (hws : 0 < ws) (hy : 0 < y)
    (hne : (√(Ds * ws / (2 * (2 * Ds * y * tan y / ws)))) ^ 2 ≠ 0)
    (hne1 : 2 * (2 * Ds * y * tan y / ws) ≠ 0) :
    (ws / (2 * y)) ^ 2 / (√(Ds * ws / (2 * (2 * Ds * y * tan y / ws)))) ^ 2 = tan y / y := by
  grind

end LevellerDepletionInTrenchesAndRound
